import Mathlib

/-!
# Slurry pressure under a wafer on a grooved polishing pad

A rigid, slightly tilted wafer of radius RR lies over a pad sliding at speed U, separated by a thin Newtonian slurry film of viscosity mm; inertia is dropped. The gap is hh + a·x, with x along the sliding direction from the wafer centre. Grooves of width bb, depth dd and pitch PP leave long lands of width ww. Pressure above ambient obeys ∇²p = −GG, with GG = −6·mm·(U·a + 2·d(hh)/dt)/hh³, and vanishes at land edges and rim. Taken as given: at distance xs from a land edge, p = GG·xs·(ww − xs)/2, with mean GG·ww²/12; untilted settling times under constant load are proportional to K = ww³/PP (grooved) or 3·RR²/2 (ungrooved). A groove carries the volume flow −(bb³·dd·ff/(12·mm))·dp_g/dη, where ff is the rectangular-duct factor, η the position along the groove from its middle, and p_g the back-pressure from the lands' discharge.
-/

open Real

namespace SlurryPressureUnderAWaferOn

/-- The parabolic pressure profile on a long land, evaluated at the mid-line xs = ww/2, is 3/2 times the mean land pressure GG·ww²/12. -/
theorem midline_pressure_is_three_halves_of_land_mean (ww GG : ℝ) (hww : 0 < ww) (hGG : 0 < GG) :
    GG * (ww / 2) * (ww - ww / 2) / 2 = 3 / 2 * GG * ww ^ 2 / 12 := by
  ring

/-- The ratio of the settling coefficients K of the grooved and ungrooved pads, ww³/PP to 3·RR²/2, equals the land fraction ww/PP times the venting factor 2·ww²/(3·RR²). -/
theorem settling_coefficient_ratio_is_land_fraction_times_venting_factor (ww RR PP : ℝ) (hww : 0 < ww) (hRR : 0 < RR) (hPP : 0 < PP) :
    ww ^ 3 / PP / (3 * RR ^ 2 / 2) = ww / PP * 2 * ww ^ 2 / (3 * RR ^ 2) := by
  ring

/-- For the parabolic land profile, the pressure-driven outflow per unit edge length at xs = 0, which is hh³/(12·mm) times dp/dxs there, equals hh³·GG·ww/(24·mm). -/
theorem pressure_driven_flux_out_of_land_edge (ww hh mm GG : ℝ) (hww : 0 < ww) (hhh : 0 < hh) (hmm : 0 < mm) (hGG : 0 < GG) :
    hh ^ 3 / (12 * mm) * deriv (fun xs ↦ GG * xs * (ww - xs) / 2) 0 = hh ^ 3 * GG * ww / (24 * mm) := by
  have hder : HasDerivAt (fun xs ↦ GG * xs * (ww - xs) / 2) _ 0 :=
    (((hasDerivAt_id' _).const_mul GG).fun_mul ((hasDerivAt_id' _).const_sub ww)).div_const 2
  rw [hder.deriv]
  ring

/-- The back-pressure in the longest groove, taken as p_g = hh³·GG·ww·(RR² − η²)/(2·bb³·dd·ff), evaluated at η = 0 and divided by the mean land pressure GG·ww²/12, equals 6·hh³·RR²/(ww·bb³·dd·ff). -/
theorem central_groove_back_pressure_over_mean_land_pressure (ww hh GG RR bb dd ff : ℝ) (hww : 0 < ww) (hhh : 0 < hh) (hGG : 0 < GG) (hRR : 0 < RR)
    (hbb : 0 < bb) (hdd : 0 < dd) (hff : 0 < ff) :
    hh ^ 3 * GG * ww * (RR ^ 2 - 0 ^ 2) / (2 * bb ^ 3 * dd * ff) / (GG * ww ^ 2 / 12) = 6 * hh ^ 3 * RR ^ 2 / (ww * bb ^ 3 * dd * ff) := by
  field_simp
  ring

end SlurryPressureUnderAWaferOn
